import Mathlib

/-!
# Thermal release of particles from a purged filter with a flat spectrum of barriers

Particles held on the pore walls of a gas filter are released during a purge at constant temperature. Their energy barriers are initially spread uniformly over a range. Release is thermally activated and first order, with one attempt frequency for all particles and no recapture.

In the theorems, t is the time since the purge began, th is the thermal energy kT (Boltzmann's constant times absolute temperature), v is the attempt frequency ν, and en is the barrier energy E. All are positive. A particle with barrier E has the rate constant λ = v·exp(−en/th), and the fraction of such particles still attached at time t is exp(−λt). The total release rate is proportional to the integral of λ·exp(−λt) over the barriers. The release front E* = th·log(v·t), with log the natural logarithm, is the barrier whose mean release time 1/λ equals t.
-/

open Real

namespace ThermalReleaseOfParticlesFromA

/-- For a fixed barrier, the surviving fraction exp(−λt), with λ = ν·exp(−E/kT), has the time derivative −λ·exp(−λt). -/
theorem surviving_fraction_obeys_first_order_rate_equation (t th v en : ℝ) (ht : 0 < t) (hth : 0 < th) (hv : 0 < v) (hen : 0 < en) :
    deriv (fun t ↦ exp ((-v) * exp ((-en) / th) * t)) t = (-v) * exp ((-en) / th) * exp ((-v) * exp ((-en) / th) * t) := by
  have hder : HasDerivAt (fun t ↦ exp ((-v) * exp ((-en) / th) * t)) _ t :=
    ((hasDerivAt_id' _).const_mul ((-v) * exp ((-en) / th))).exp
  rw [hder.deriv]
  ring

/-- At a fixed time t > 0, the derivative of (kT/t)·exp(−λt) with respect to the barrier energy E is λ·exp(−λt), the release rate per initially attached particle with that barrier. -/
theorem release_rate_antiderivative_in_barrier_energy (t th v en : ℝ) (ht : 0 < t) (hth : 0 < th) (hv : 0 < v) (hen : 0 < en) :
    deriv (fun en ↦ th / t * exp ((-v) * t * exp ((-en) / th))) en = v * exp ((-en) / th) * exp ((-v) * t * exp ((-en) / th)) := by
  have hder : HasDerivAt (fun en ↦ th / t * exp ((-v) * t * exp ((-en) / th))) _ en :=
    (((hasDerivAt_id' _).fun_neg.div_const th).exp.const_mul ((-v) * t)).exp.const_mul (th / t)
  rw [hder.deriv]
  field_simp

/-- The release front E* = kT·ln(νt) moves along the barrier energy axis at the speed dE*/dt = kT/t, whatever the attempt frequency ν. -/
theorem release_front_speed_eq_thermal_energy_div_time (t th v : ℝ) (ht : 0 < t) (hth : 0 < th) (hv : 0 < v) :
    deriv (fun t ↦ th * log (v * t)) t = th / t := by
  have hder : HasDerivAt (fun t ↦ th * log (v * t)) _ t :=
    (((hasDerivAt_id' _).const_mul v).log (by positivity)).const_mul th
  rw [hder.deriv]
  field_simp

end ThermalReleaseOfParticlesFromA
